import Mathlib

/-!
# Strained cubic layers and X-ray splittings: plane spacing, elastic ratio and error propagation

A cubic (001) layer, such as carbon-doped GaAs, lies on a substrate; linear elasticity holds and the surface is stress-free. Ca, Cb are the elastic constants C₁₁, C₁₂, and rs = Cb/Ca. ep, ez are the in-plane and perpendicular strains, referred to the stress-free layer. fs = (a_L − a_s)/a_s is the mismatch between stress-free layer and substrate lattice parameters (negative for carbon, positive in the theorems). The in-plane lattice parameter is a_s(1 + Rs·fs), with relaxation Rs (0 coherent, 1 stress-free). tt is the substrate's Bragg angle and dd the layer's angle minus tt, in radians. Contraction means the fractional decrease of (001) plane spacing relative to the substrate. As and Bs = As(1 + 2rs) are the slopes of contraction against dimensionless carbon concentration for released (stress-free) and coherent layers, respectively; sA, sB are the standard errors of these independent slopes.
-/

open Real

namespace StrainedCubicLayersAndXRay

/-- For a fixed positive in-plane strain ep, the derivative of the elastic energy density with respect to the perpendicular strain ez vanishes at ez = −2(Cb/Ca)·ep. -/
theorem elastic_energy_stationary_in_perpendicular_strain (Ca Cb ep : ℝ) (hCa : 0 < Ca) (hCb : 0 < Cb) (hep : 0 < ep) :
    deriv (fun ez ↦ Ca * ep ^ 2 + Ca * ez ^ 2 / 2 + Cb * (ep ^ 2 + 2 * ep * ez)) ((-2) * Cb * ep / Ca) = 0 := by
  have hder : HasDerivAt (fun ez ↦ Ca * ep ^ 2 + Ca * ez ^ 2 / 2 + Cb * (ep ^ 2 + 2 * ep * ez)) _ ((-2) * Cb * ep / Ca) :=
    (((((hasDerivAt_id' _).fun_pow 2).const_mul Ca).div_const 2).const_add (Ca * ep ^ 2)).fun_add ((((hasDerivAt_id' _).const_mul (2 * ep)).const_add (ep ^ 2)).const_mul Cb)
  rw [hder.deriv]
  grind

/-- For a coherent layer with positive mismatch fs, in-plane strain 1/(1 + fs) − 1 and perpendicular strain −2rs times that, the perpendicular lattice parameter differs from the substrate's by exactly the fraction fs(1 + 2rs). -/
theorem coherent_perpendicular_mismatch (rs fs : ℝ) (hrs : 0 < rs) (hfs : 0 < fs) :
    (1 + fs) * (1 - 2 * rs * (1 / (1 + fs) - 1)) - 1 = fs * (1 + 2 * rs) := by
  field_simp
  ring

/-- The contraction 1 − sin(tt)/sin(tt + dd) given by Bragg's law has the derivative sin(tt)·cos(tt + dd)/sin²(tt + dd) with respect to the splitting dd. -/
theorem bragg_contraction_derivative_in_splitting (tt dd : ℝ) (htt : 0 < tt) (hdd : 0 < dd) (hne : sin (tt + dd) ≠ 0)
    (hne1 : (sin (tt + dd)) ^ 2 ≠ 0) :
    deriv (fun dd ↦ 1 - sin tt / sin (tt + dd)) dd = sin tt * cos (tt + dd) / (sin (tt + dd)) ^ 2 := by
  have hder : HasDerivAt (fun dd ↦ 1 - sin tt / sin (tt + dd)) _ dd :=
    ((hasDerivAt_const _ (sin tt)).fun_div ((hasDerivAt_id' _).const_add tt).sin hne).const_sub 1
  rw [hder.deriv]
  ring

/-- First-order propagation of the independent slope errors sA and sB into the elastic ratio (Bs/As − 1)/2 gives the variance (Bs/As)²/4 · ((sA/As)² + (sB/Bs)²). -/
theorem elastic_ratio_propagated_variance (As Bs sA sB : ℝ) (hAs : 0 < As) (hBs : 0 < Bs) (hsA : 0 < sA) (hsB : 0 < sB) :
    (deriv (fun Bs ↦ (Bs / As - 1) / 2) Bs * sB) ^ 2 + (deriv (fun As ↦ (Bs / As - 1) / 2) As * sA) ^ 2 = (Bs / As) ^ 2 / 4 * ((sA / As) ^ 2 + (sB / Bs) ^ 2) := by
  have hder1 : HasDerivAt (fun Bs ↦ (Bs / As - 1) / 2) _ Bs :=
    (((hasDerivAt_id' _).div_const As).sub_const 1).div_const 2
  have hder2 : HasDerivAt (fun As ↦ (Bs / As - 1) / 2) _ As :=
    (((hasDerivAt_const _ Bs).fun_div (hasDerivAt_id' _) (by positivity)).sub_const 1).div_const 2
  rw [hder1.deriv, hder2.deriv]
  field_simp
  ring

/-- With k = Bs/As, the first-order variance of As(1 + 2rs), formed from the variance sA² of As, the propagated variance of rs and their covariance −k·sA²/(2As), equals sB². The error sA of the released slope cancels. -/
theorem covariance_reduces_product_variance_to_coherent_slope_variance (As Bs sA sB : ℝ) (hAs : 0 < As) (hBs : 0 < Bs) (hsA : 0 < sA) (hsB : 0 < sB) :
    (Bs / As) ^ 2 * sA ^ 2 + 4 * As ^ 2 * (Bs / As) ^ 2 / 4 * ((sA / As) ^ 2 + (sB / Bs) ^ 2) + 4 * As * (Bs / As) * ((-(Bs / As)) * sA ^ 2 / (2 * As)) = sB ^ 2 := by
  field_simp
  ring

/-- For a layer with positive mismatch fs, positive relaxation Rs, in-plane strain (1 + Rs·fs)/(1 + fs) − 1 and perpendicular strain −2rs times that, the perpendicular lattice parameter differs from the substrate's by the fraction fs(1 + 2rs(1 − Rs)). -/
theorem partially_relaxed_perpendicular_mismatch (rs fs Rs : ℝ) (hrs : 0 < rs) (hfs : 0 < fs) (hRs : 0 < Rs) :
    (1 + fs) * (1 - 2 * rs * ((1 + Rs * fs) / (1 + fs) - 1)) - 1 = fs * (1 + 2 * rs * (1 - Rs)) := by
  field_simp
  ring

/-- The factor 1 + 2rs(1 − Rs) that converts mismatch into perpendicular mismatch in a partially relaxed layer falls short of the coherent factor 1 + 2rs by the fraction 2rs·Rs/(1 + 2rs). -/
theorem fractional_shortfall_from_partial_relaxation (rs Rs : ℝ) (hrs : 0 < rs) (hRs : 0 < Rs) :
    1 - (1 + 2 * rs * (1 - Rs)) / (1 + 2 * rs) = 2 * rs * Rs / (1 + 2 * rs) := by
  field_simp
  ring

end StrainedCubicLayersAndXRay
